import Mathlib

/-!
# Screening in a two-electron ion: the single Slater 1s function and a correlated trial function

Two nonrelativistic electrons move around a fixed point nucleus of charge Z, in atomic units. Both occupy a Slater 1s orbital proportional to exp(−z·r), with exponent z and opposite spins. The energy is z² − 2Zz + 5z/8, the sum of kinetic energy, nuclear attraction and electron repulsion. The screening constant sg is defined by z = Z − sg.

For large Z, let x₁ and x₂ be Z times the electron–nucleus distances and x₁₂ be Z times the distance between the electrons. The coefficients a and b define the trial function exp(−x₁ − x₂)[1 + (a(x₁ + x₂) + b·x₁₂)/Z + O(1/Z²)]. Its energy is −Z² + 5Z/8 + G + O(1/Z), with G = a² + b² + 5ab/4 − 5a/8 − 47b/64.

These expressions for the energy and for G are premises; the theorems rearrange them algebraically.
-/

open Real

namespace ScreeningInATwoElectronIon

/-- For positive exponent z and nuclear charge Z, the energy z² − 2Zz + 5z/8 equals the square of z − (Z − 5/16), minus (Z − 5/16)². -/
theorem single_zeta_energy_completed_square (z Z : ℝ) (hz : 0 < z) (hZ : 0 < Z) :
    z ^ 2 - 2 * Z * z + 5 * z / 8 = (z - Z + 5 / 16) ^ 2 - (Z - 5 / 16) ^ 2 := by
  ring

/-- For positive Z and sg, the energy expression at the exponent Z − sg equals −Z² + 5Z/8 plus the term sg² − 5sg/8, which does not contain Z. -/
theorem single_zeta_energy_in_terms_of_screening_constant (Z sg : ℝ) (hZ : 0 < Z) (hsg : 0 < sg) :
    (Z - sg) ^ 2 - 2 * Z * (Z - sg) + 5 * (Z - sg) / 8 = (-Z ^ 2) + 5 * Z / 8 + sg ^ 2 - 5 * sg / 8 := by
  ring

/-- For positive a and b, the constant term G of the energy of the trial function containing x₁₂ equals the square (a + 5b/8 − 5/16)² plus 39b²/64 − 11b/32 − 25/256, which does not contain a. -/
theorem correlated_energy_constant_term_completed_square (a b : ℝ) (ha : 0 < a) (hb : 0 < b) :
    a ^ 2 + b ^ 2 + 5 * a * b / 4 - 5 * a / 8 - 47 * b / 64 = (a + 5 * b / 8 - 5 / 16) ^ 2 + 39 * b ^ 2 / 64 - 11 * b / 32 - 25 / 256 := by
  ring

end ScreeningInATwoElectronIon
